import Mathlib

/-!
# Dissolution time of an oxygen plug at the bottom of a via

An oxygen plug dissolves at the bottom of a blind via of depth Ls under water. Premises: ideal isothermal gas at constant pressure P = p0s + pcs (ambient plus capillary), Henry's law with solubility Hy, and one-dimensional quasi-steady diffusion with diffusivity Ds. z is height above the bottom, ts time, rts the gas constant times temperature. The meniscus concentration is cis = Hy·P, the bath concentration is ss·Hy·p0s (ss is the saturation fraction), and dcs is the former minus the latter. Ks = Ds·β, with β = rts·dcs/P. hs is the current plug length in the profile and flux theorems, elsewhere the initial length. The plug length h obeys (Ls − h)·dh/dt = −Ks, giving the dissolution time t_d = (Ls·hs − hs²/2)/Ks. Wrongly freezing the diffusion length at its initial value gives t_w = hs·(Ls − hs)/Ks.
-/

open Real

namespace DissolutionTimeOfAnOxygenPlug

/-- With Henry's law for the concentration difference, the dimensionless number β = rts·dcs/(p0s + pcs) equals Hy·rts·(1 − ss·p0s/(p0s + pcs)). -/
theorem beta_in_terms_of_pressures (Hy rts p0s pcs ss : ℝ) (hHy : 0 < Hy) (hrts : 0 < rts) (hp0s : 0 < p0s) (hpcs : 0 < pcs)
    (hss : 0 < ss) :
    rts * (Hy * (p0s + pcs) - ss * Hy * p0s) / (p0s + pcs) = Hy * rts * (1 - ss * p0s / (p0s + pcs)) := by
  field_simp

/-- The derivative of the wrong time t_w with respect to the initial plug length hs is (Ls − 2·hs)/Ks. -/
theorem wrong_time_derivative_in_initial_length (Ks hs Ls : ℝ) (hKs : 0 < Ks) (hhs : 0 < hs) (hLs : 0 < Ls) :
    deriv (fun hs ↦ hs * (Ls - hs) / Ks) hs = (Ls - 2 * hs) / Ks := by
  have hder : HasDerivAt (fun hs ↦ hs * (Ls - hs) / Ks) _ hs :=
    ((hasDerivAt_id' _).fun_mul ((hasDerivAt_id' _).const_sub Ls)).div_const Ks
  rw [hder.deriv]
  ring

/-- At the via mouth, z = Ls, the linear concentration profile cis − dcs·(z − hs)/(Ls − hs) takes the bath value cis − dcs. -/
theorem linear_profile_at_mouth_eq_bath_concentration (cis dcs hs Ls : ℝ) (hcis : 0 < cis) (hdcs : 0 < dcs) (hhs : 0 < hs) (hLs : 0 < Ls)
    (hne : Ls - hs ≠ 0) :
    cis - dcs * (Ls - hs) / (Ls - hs) = cis - dcs := by
  field_simp

/-- For the linear concentration profile, the upward Fick flux −Ds·dc/dz equals Ds·dcs/(Ls − hs), where Ls − hs is the current length of the liquid column. -/
theorem fick_flux_of_linear_profile (z Ds cis dcs hs Ls : ℝ) (hz : 0 < z) (hDs : 0 < Ds) (hcis : 0 < cis) (hdcs : 0 < dcs)
    (hhs : 0 < hs) (hLs : 0 < Ls) (hne : Ls - hs ≠ 0) :
    (-Ds) * deriv (fun z ↦ cis - dcs * (z - hs) / (Ls - hs)) z = Ds * dcs / (Ls - hs) := by
  have hder : HasDerivAt (fun z ↦ cis - dcs * (z - hs) / (Ls - hs)) _ z :=
    ((((hasDerivAt_id' _).sub_const hs).const_mul dcs).div_const (Ls - hs)).const_sub cis
  rw [hder.deriv]
  ring

/-- For ts > 0, the plug length h = Ls − √((Ls − hs)² + 2·Ks·ts) satisfies the equation of motion of the meniscus: Ls − h times the time derivative of h equals −Ks. -/
theorem plug_length_satisfies_meniscus_equation (ts Ks hs Ls : ℝ) (hts : 0 < ts) (hKs : 0 < Ks) (hhs : 0 < hs) (hLs : 0 < Ls) :
    √((Ls - hs) ^ 2 + 2 * Ks * ts) * deriv (fun ts ↦ Ls - √((Ls - hs) ^ 2 + 2 * Ks * ts)) ts = -Ks := by
  have hder : HasDerivAt (fun ts ↦ Ls - √((Ls - hs) ^ 2 + 2 * Ks * ts)) _ ts :=
    ((((hasDerivAt_id' _).const_mul (2 * Ks)).const_add ((Ls - hs) ^ 2)).sqrt (by positivity)).const_sub Ls
  rw [hder.deriv]
  field_simp

/-- The derivative of the dissolution time t_d with respect to the initial plug length hs is (Ls − hs)/Ks. -/
theorem dissolution_time_derivative_in_initial_length (Ks hs Ls : ℝ) (hKs : 0 < Ks) (hhs : 0 < hs) (hLs : 0 < Ls) :
    deriv (fun hs ↦ (Ls * hs - hs ^ 2 / 2) / Ks) hs = (Ls - hs) / Ks := by
  have hder : HasDerivAt (fun hs ↦ (Ls * hs - hs ^ 2 / 2) / Ks) _ hs :=
    (((hasDerivAt_id' _).const_mul Ls).fun_sub (((hasDerivAt_id' _).fun_pow 2).div_const 2)).div_const Ks
  rw [hder.deriv]
  ring

/-- The fraction 1 − t_w/t_d by which the wrong time falls short, written with the common factor 1/Ks cancelled, equals hs/(2·Ls − hs). -/
theorem relative_shortfall_of_wrong_time (hs Ls : ℝ) (hhs : 0 < hs) (hLs : 0 < Ls) (hne : Ls * hs - hs ^ 2 / 2 ≠ 0)
    (hne1 : 2 * Ls - hs ≠ 0) :
    1 - hs * (Ls - hs) / (Ls * hs - hs ^ 2 / 2) = hs / (2 * Ls - hs) := by
  grind

/-- At the time ts = t_w, the squared length of the liquid column, (Ls − hs)² + 2·Ks·ts, equals Ls² − hs². -/
theorem squared_column_length_at_wrong_time (Ks hs Ls : ℝ) (hKs : 0 < Ks) (hhs : 0 < hs) (hLs : 0 < Ls) :
    (Ls - hs) ^ 2 + 2 * Ks * (hs * (Ls - hs) / Ks) = Ls ^ 2 - hs ^ 2 := by
  field_simp
  ring

end DissolutionTimeOfAnOxygenPlug
